import Mathlib

/-!
# Curvature of the minimum-energy path near the saddle of a double well coupled to a vibration

A particle of mass ms at displacement q couples to a vibration R of reduced mass Ms through V = Es(q⁴/ds⁴−2q²/ds²) + kk(R−Ds·q²/ds²)²/2, with barrier Es, force constant kk and minima at q=±ds, R=Ds. In the potential identity X=√ms·q and Y=√Ms·R are mass-weighted coordinates; elsewhere X=q/ds. The mass-weighted Hessian at the saddle has eigenvalues −ws2 and Os2, cs is the signed coefficient of X²Y, and aa=√ms·ds. Both r and rs denote Os2/ws2, L=kk·Ds²/(4Es) is the coupling strength, and A is a factor multiplying ms.

The following are taken as given. In mass-weighted coordinates the minimum-energy path has curvature kap0=−2cs/(Os2+2ws2) at the saddle and kap0(1+KK·X²+…) nearby. Its shape is R/Ds = y₂X²+y₄X⁴+…, with y₂=r/(r+2) and y₄=2y₂(1+4L/(r+2))/(r+4). The symbol et1 is the leading term, in X, of the coefficient of L in R/Ds.
-/

open Real

namespace CurvatureOfTheMinimumEnergyPath

/-- For positive mass-weighted coordinates X and Y, the potential equals −ws2·X²/2 + (ws2/(4aa²) + cs²/(2Os2))X⁴ + Os2·Y²/2 + cs·X²Y, where ws2 = 4Es/(ms·ds²), Os2 = kk/Ms and cs = −kk·Ds/(ms·ds²·√Ms). -/
theorem potential_in_mass_weighted_coordinates (X Y Es ds kk Ds ms Ms Os2 aa cs ws2 : ℝ) (hX : 0 < X) (hY : 0 < Y) (hEs : 0 < Es)
    (hds : 0 < ds) (hkk : 0 < kk) (hDs : 0 < Ds) (hms : 0 < ms) (hMs : 0 < Ms)
    (eOs2 : Os2 = kk / Ms) (eaa : aa = √ms * ds)
    (ecs : cs = (-kk) * Ds / (ms * ds ^ 2 * √Ms)) (ews2 : ws2 = 4 * Es / (ms * ds ^ 2)) :
    Es * ((X / √ms) ^ 4 / ds ^ 4 - 2 * (X / √ms) ^ 2 / ds ^ 2) + kk * (Y / √Ms - Ds * (X / √ms) ^ 2 / ds ^ 2) ^ 2 / 2 = (-ws2) * X ^ 2 / 2 + (ws2 / (4 * aa ^ 2) + cs ^ 2 / (2 * Os2)) * X ^ 4 + Os2 * Y ^ 2 / 2 + cs * X ^ 2 * Y := by
  subst ews2 ecs eaa eOs2
  grind

/-- Multiplying the particle mass by A, with the potential and Ms unchanged, multiplies the saddle curvature kap0 by (rs + 2)/(A·rs + 2). -/
theorem saddle_curvature_ratio_under_mass_scaling (A Es ds kk Ds ms Ms Os2 cs ws2 kap0 rs : ℝ) (hA : 0 < A) (hEs : 0 < Es) (hds : 0 < ds)
    (hkk : 0 < kk) (hDs : 0 < Ds) (hms : 0 < ms) (hMs : 0 < Ms) (hne : kap0 ≠ 0)
    (eOs2 : Os2 = kk / Ms) (ecs : cs = (-kk) * Ds / (ms * ds ^ 2 * √Ms))
    (ews2 : ws2 = 4 * Es / (ms * ds ^ 2)) (ekap0 : kap0 = (-2) * cs / (Os2 + 2 * ws2))
    (ers : rs = kk * ds ^ 2 * ms / (4 * Es * Ms)) :
    (-2) * ((-kk) * Ds / (A * ms * ds ^ 2 * √Ms)) / (kk / Ms + 2 * (4 * Es / (A * ms * ds ^ 2))) / kap0 = (rs + 2) / (A * rs + 2) := by
  subst ers ekap0 ews2 ecs eOs2
  field_simp

/-- The curvature ratio (r + 2)/(A·r + 2) has derivative −(A − 1)/2 with respect to r at r = 0, the limit of a soft vibration. -/
theorem saddle_curvature_ratio_slope_in_soft_limit (A : ℝ) (hA : 0 < A) (hne : A * 0 + 2 ≠ 0) :
    deriv (fun r ↦ (r + 2) / (A * r + 2)) 0 = (-(A - 1)) / 2 := by
  have hder : HasDerivAt (fun r ↦ (r + 2) / (A * r + 2)) _ 0 :=
    ((hasDerivAt_id' _).add_const 2).fun_div (((hasDerivAt_id' _).const_mul A).add_const 2) (by positivity)
  rw [hder.deriv]
  ring

/-- The coefficient KK = 12/(r + 4) + 6L(16 + 4r − r²)/((r + 4)(r + 2)²), multiplied by the positive factor (r + 4)(r + 2)²/6, equals 2(r + 2)² − L(r² − 4r − 16). -/
theorem curvature_growth_coefficient_with_denominators_cleared (r L KK : ℝ) (hr : 0 < r) (hL : 0 < L)
    (eKK : KK = 12 / (r + 4) + 6 * L * (16 + 4 * r - r ^ 2) / ((r + 4) * (r + 2) ^ 2)) :
    KK * (r + 4) * (r + 2) ^ 2 / 6 = 2 * (r + 2) ^ 2 - L * (r ^ 2 - 4 * r - 16) := by
  subst eKK
  field_simp
  ring

/-- At fixed X and r, the derivative of the truncated path y₂X² + y₄X⁴ with respect to the coupling L is et1 = 8rX⁴/((r + 2)²(r + 4)). -/
theorem coupling_derivative_of_quartic_path_series (X r L et1 : ℝ) (hX : 0 < X) (hr : 0 < r) (hL : 0 < L)
    (eet1 : et1 = 8 * r * X ^ 4 / ((r + 2) ^ 2 * (r + 4))) :
    deriv (fun L ↦ r / (r + 2) * X ^ 2 + 2 * (r / (r + 2)) * (1 + 4 * L / (r + 2)) / (r + 4) * X ^ 4) L = et1 := by
  subst eet1
  have hder : HasDerivAt (fun L ↦ r / (r + 2) * X ^ 2 + 2 * (r / (r + 2)) * (1 + 4 * L / (r + 2)) / (r + 4) * X ^ 4) _ L :=
    (((((((hasDerivAt_id' _).const_mul 4).div_const (r + 2)).const_add 1).const_mul (2 * (r / (r + 2)))).div_const (r + 4)).mul_const (X ^ 4)).const_add (r / (r + 2) * X ^ 2)
  rw [hder.deriv]
  field_simp
  ring

/-- At the coupling L = (r + 2)/4, the path coefficient y₄ is twice its value at L = 0. -/
theorem quartic_path_coefficient_doubles_at_crossover_coupling (r : ℝ) (hr : 0 < r) :
    2 * (r / (r + 2)) * (1 + 4 * ((r + 2) / 4) / (r + 2)) / (r + 4) = 2 * (2 * (r / (r + 2)) * (1 + 4 * 0 / (r + 2)) / (r + 4)) := by
  field_simp
  ring

end CurvatureOfTheMinimumEnergyPath
